import Mathlib

/-!
# Pitch walk and space asymmetry in a spacer-defined grating

A periodic array of mandrels has pitch P and width m. Each vertical sidewall carries a spacer of width s. The mandrels are removed, and the spacers become the lines of a grating with no change of width. Two spaces then alternate: the core space, of width m, where a mandrel stood, and the gap space, of width g = P − m − 2s, between the spacers of neighbouring mandrels. The pitch walk is core minus gap, m − g. The space asymmetry is q = (m − g)/(m + g); most theorems use it in the form 2m/(P − 2s) − 1. Lines and spaces are all equal at m = s = P/4. Derivatives at s = 0 or g = 0 are those of this formula where the spacer or the gap vanishes. The hypotheses hne and hne1 say that denominators are nonzero.
-/

open Real

namespace PitchWalkAndSpaceAsymmetryIn

/-- The pitch walk, core space m minus gap space P − m − 2s, equals 2(m + s) − P. -/
theorem pitch_walk_eq_twice_mandrel_plus_spacer_sub_pitch (P m s : ℝ) (hP : 0 < P) (hm : 0 < m) (hs : 0 < s) :
    m - (P - m - 2 * s) = 2 * (m + s) - P := by
  ring

/-- The difference of the core and gap spaces divided by their sum equals q = 2m/(P − 2s) − 1. -/
theorem space_asymmetry_closed_form (P m s q : ℝ) (hP : 0 < P) (hm : 0 < m) (hs : 0 < s) (hne : P - 2 * s ≠ 0)
    (hne1 : m + (P - m - 2 * s) ≠ 0) (eq : q = 2 * m / (P - 2 * s) - 1) :
    (m - (P - m - 2 * s)) / (m + (P - m - 2 * s)) = q := by
  subst eq
  field_simp
  ring

/-- With the mandrel width written as m = P − 2s − g, the space asymmetry is exactly 1 − 2g/(P − 2s). -/
theorem space_asymmetry_in_terms_of_gap (P s g : ℝ) (hP : 0 < P) (hs : 0 < s) (hg : 0 < g) (hne : P - 2 * s ≠ 0) :
    2 * (P - 2 * s - g) / (P - 2 * s) - 1 = 1 - 2 * g / (P - 2 * s) := by
  field_simp
  ring

/-- At fixed pitch P and mandrel width m, the derivative of the space asymmetry with respect to the spacer width s is 4m/P² at s = 0. -/
theorem asymmetry_slope_in_spacer_width_at_zero_spacer (P m : ℝ) (hP : 0 < P) (hm : 0 < m) (hne : P - 2 * 0 ≠ 0) :
    deriv (fun s ↦ 2 * m / (P - 2 * s) - 1) 0 = 4 * m / P ^ 2 := by
  have hder : HasDerivAt (fun s ↦ 2 * m / (P - 2 * s) - 1) _ 0 :=
    ((hasDerivAt_const _ (2 * m)).fun_div (((hasDerivAt_id' _).const_mul 2).const_sub P) (by positivity)).sub_const 1
  rw [hder.deriv]
  ring

/-- When the gap g is varied through the spacer width s = (P − m − g)/2 at fixed P and m, the derivative of the space asymmetry with respect to g is −2/m at g = 0. -/
theorem asymmetry_slope_in_gap_at_closure_by_spacer (P m : ℝ) (hP : 0 < P) (hm : 0 < m) (hne : P - 2 * ((P - m - 0) / 2) ≠ 0) :
    deriv (fun g ↦ 2 * m / (P - 2 * ((P - m - g) / 2)) - 1) 0 = (-2) / m := by
  have hder : HasDerivAt (fun g ↦ 2 * m / (P - 2 * ((P - m - g) / 2)) - 1) _ 0 :=
    ((hasDerivAt_const _ (2 * m)).fun_div (((((hasDerivAt_id' _).const_sub (P - m)).div_const 2).const_mul 2).const_sub P) (by positivity)).sub_const 1
  rw [hder.deriv]
  grind

/-- When the gap g is varied through the pitch P = m + 2s + g at fixed m and s, the derivative of the space asymmetry with respect to g is −2/m at g = 0. -/
theorem asymmetry_slope_in_gap_at_closure_by_pitch (m s : ℝ) (hm : 0 < m) (hs : 0 < s) (hne : m + 2 * s + 0 - 2 * s ≠ 0) :
    deriv (fun g ↦ 2 * m / (m + 2 * s + g - 2 * s) - 1) 0 = (-2) / m := by
  have hder : HasDerivAt (fun g ↦ 2 * m / (m + 2 * s + g - 2 * s) - 1) _ 0 :=
    ((hasDerivAt_const _ (2 * m)).fun_div (((hasDerivAt_id' _).const_add (m + 2 * s)).sub_const (2 * s)) (by positivity)).sub_const 1
  rw [hder.deriv]
  field_simp
  ring

/-- At fixed pitch P and spacer width s = P/4, the derivative of the space asymmetry with respect to the mandrel width m is 4/P at m = P/4. -/
theorem asymmetry_slope_in_mandrel_width_at_equal_lines_and_spaces (P : ℝ) (hP : 0 < P) (hne : P - 2 * (P / 4) ≠ 0) :
    deriv (fun m ↦ 2 * m / (P - 2 * (P / 4)) - 1) (P / 4) = 4 / P := by
  have hder : HasDerivAt (fun m ↦ 2 * m / (P - 2 * (P / 4)) - 1) _ (P / 4) :=
    (((hasDerivAt_id' _).const_mul 2).div_const (P - 2 * (P / 4))).sub_const 1
  rw [hder.deriv]
  ring

/-- At fixed pitch P and mandrel width m = P/4, the derivative of the space asymmetry with respect to the spacer width s is 4/P at s = P/4. -/
theorem asymmetry_slope_in_spacer_width_at_equal_lines_and_spaces (P : ℝ) (hP : 0 < P) (hne : P - 2 * (P / 4) ≠ 0) :
    deriv (fun s ↦ 2 * (P / 4) / (P - 2 * s) - 1) (P / 4) = 4 / P := by
  have hder : HasDerivAt (fun s ↦ 2 * (P / 4) / (P - 2 * s) - 1) _ (P / 4) :=
    ((hasDerivAt_const _ (2 * (P / 4))).fun_div (((hasDerivAt_id' _).const_mul 2).const_sub P) (by positivity)).sub_const 1
  rw [hder.deriv]
  field_simp
  ring

end PitchWalkAndSpaceAsymmetryIn
